import Mathlib

/-!
# Partial-wave convergence in two-electron atoms: cusp coefficients and extrapolation of a 1/x error

The singlet S ground state of a two-electron atom such as H⁻ is expanded in Legendre polynomials Pₙ(cos θ), where θ is the angle between the electrons' position vectors and n is the partial-wave index. The electron–electron cusp contributes a term s/2, with s the electrons' distance. When both electrons are at radius r, its Pₙ coefficient divided by r is −2/[(2n − 1)(2n + 3)].

Keeping waves up to L, put x = L + 1. A quantity X, such as the α² relativistic correction, is assumed to have reached its leading form X(L) = X(∞) + G/x. Thus G, taken positive, is the coefficient of 1/x in the truncation error. The nonrelativistic energy error instead falls as 1/x³, which suits the inverse-cube extrapolation [x³X(L) − L³X(L − 1)]/(x³ − L³). The theorems are algebraic identities in real n, x and G, with nonzero denominators.
-/

open Real

namespace PartialWaveConvergenceInTwoElectron

/-- The Legendre coefficient of the cusp term s/2 at equal radii, divided by the radius, can be written in terms of n + 1/2: −2/[(2n − 1)(2n + 3)] = −1/(2[(n + 1/2)² − 1]). -/
theorem cusp_coefficient_in_half_integer_index (n : ℝ) (hne : (2 * n - 1) * (2 * n + 3) ≠ 0) (hne1 : 2 * ((n + 1 / 2) ^ 2 - 1) ≠ 0) :
    (-2) / ((2 * n - 1) * (2 * n + 3)) = (-1) / (2 * ((n + 1 / 2) ^ 2 - 1)) := by
  field_simp
  ring

/-- Adding one partial wave, which takes x to x + 1, changes a truncation error G/x by −G/[x(x + 1)]. -/
theorem increment_of_inverse_x_error (x G : ℝ) (hx : 0 < x) (hG : 0 < G) :
    G / (x + 1) - G / x = (-G) / (x * (x + 1)) := by
  field_simp
  ring

/-- The inverse-cube extrapolation applied to a truncation error G/x leaves the error [x³·G/x − (x − 1)²G]/[x³ − (x − 1)³], which equals G(2x − 1)/(3x² − 3x + 1). -/
theorem error_left_by_inverse_cube_extrapolation (x G : ℝ) (hx : 0 < x) (hG : 0 < G) (hne : x ^ 3 - (x - 1) ^ 3 ≠ 0)
    (hne1 : 3 * x ^ 2 - 3 * x + 1 ≠ 0) :
    (x ^ 3 * G / x - (x - 1) ^ 2 * G) / (x ^ 3 - (x - 1) ^ 3) = G * (2 * x - 1) / (3 * x ^ 2 - 3 * x + 1) := by
  grind

end PartialWaveConvergenceInTwoElectron
